import Mathlib

/-!
# Hillock volume of a relaxing compressed film to first order in strain

A flat, dense film on a rigid substrate fully relaxes an equibiaxial compressive stress by forming hillocks, conserving its stress-free volume. Before relaxation its geometric thickness is hs, its in-plane elastic strain is −x (x = |stress|/biaxial modulus) and its normal elastic strain is ks·x, so its stress-free thickness is hs/(1+ks·x). Its stress-free volume per unit substrate area, hs/(1+ks·x)/(1−x)², ends up shared between a flat layer and the hillocks. The hillock volume per unit substrate area, a length, is this volume minus the layer's final thickness. The product ds·x is the mean thickness of lattice planes added between the hillocks, except in the last theorem, where it is the increase in geometric thickness. The parameters hs, ks and ds are positive and held fixed. Derivatives with respect to x at x = 0 give first-order coefficients in strain.
-/

open Real

namespace HillockVolumeOfARelaxingCompressed

/-- If the film between the hillocks keeps its stress-free thickness, the derivative of the hillock volume per unit area with respect to the strain x at x = 0 is 2·hs. -/
theorem hillock_volume_slope_at_fixed_stress_free_thickness (hs ks : ℝ) (hhs : 0 < hs) (hks : 0 < ks) (hne : (1 - 0) ^ 2 ≠ 0) (hne1 : 1 + ks * 0 ≠ 0) :
    deriv (fun x ↦ hs / (1 + ks * x) / (1 - x) ^ 2 - hs / (1 + ks * x)) 0 = 2 * hs := by
  have hder : HasDerivAt (fun x ↦ hs / (1 + ks * x) / (1 - x) ^ 2 - hs / (1 + ks * x)) _ 0 :=
    (((hasDerivAt_const _ hs).fun_div (((hasDerivAt_id' _).const_mul ks).const_add 1) (by positivity)).fun_div (((hasDerivAt_id' _).const_sub 1).fun_pow 2) (by positivity)).fun_sub ((hasDerivAt_const _ hs).fun_div (((hasDerivAt_id' _).const_mul ks).const_add 1) (by positivity))
  rw [hder.deriv]
  ring

/-- If lattice planes of mean thickness ds·x are added between the hillocks, the derivative of the hillock volume per unit area with respect to the strain x at x = 0 is 2·hs − ds. -/
theorem hillock_volume_slope_with_added_planes (hs ks ds : ℝ) (hhs : 0 < hs) (hks : 0 < ks) (hds : 0 < ds) (hne : (1 - 0) ^ 2 ≠ 0)
    (hne1 : 1 + ks * 0 ≠ 0) :
    deriv (fun x ↦ hs / (1 + ks * x) / (1 - x) ^ 2 - (hs / (1 + ks * x) + ds * x)) 0 = 2 * hs - ds := by
  have hder : HasDerivAt (fun x ↦ hs / (1 + ks * x) / (1 - x) ^ 2 - (hs / (1 + ks * x) + ds * x)) _ 0 :=
    (((hasDerivAt_const _ hs).fun_div (((hasDerivAt_id' _).const_mul ks).const_add 1) (by positivity)).fun_div (((hasDerivAt_id' _).const_sub 1).fun_pow 2) (by positivity)).fun_sub (((hasDerivAt_const _ hs).fun_div (((hasDerivAt_id' _).const_mul ks).const_add 1) (by positivity)).fun_add ((hasDerivAt_id' _).const_mul ds))
  rw [hder.deriv]
  ring

/-- If lattice planes of mean thickness ds·x are added between the hillocks, the change in geometric thickness there on relaxation has derivative ds − ks·hs with respect to the strain x at x = 0. -/
theorem geometric_thickness_change_slope_with_added_planes (hs ks ds : ℝ) (hhs : 0 < hs) (hks : 0 < ks) (hds : 0 < ds) (hne : 1 + ks * 0 ≠ 0) :
    deriv (fun x ↦ hs / (1 + ks * x) + ds * x - hs) 0 = ds - ks * hs := by
  have hder : HasDerivAt (fun x ↦ hs / (1 + ks * x) + ds * x - hs) _ 0 :=
    (((hasDerivAt_const _ hs).fun_div (((hasDerivAt_id' _).const_mul ks).const_add 1) (by positivity)).fun_add ((hasDerivAt_id' _).const_mul ds)).sub_const hs
  rw [hder.deriv]
  ring

/-- If the geometric thickness between the hillocks rises from hs to hs + ds·x on relaxation, the derivative of the hillock volume per unit area with respect to the strain x at x = 0 is (2 − ks)·hs − ds. -/
theorem hillock_volume_slope_given_geometric_thickness_increase (hs ks ds : ℝ) (hhs : 0 < hs) (hks : 0 < ks) (hds : 0 < ds) (hne : (1 - 0) ^ 2 ≠ 0)
    (hne1 : 1 + ks * 0 ≠ 0) :
    deriv (fun x ↦ hs / (1 + ks * x) / (1 - x) ^ 2 - (hs + ds * x)) 0 = (2 - ks) * hs - ds := by
  have hder : HasDerivAt (fun x ↦ hs / (1 + ks * x) / (1 - x) ^ 2 - (hs + ds * x)) _ 0 :=
    (((hasDerivAt_const _ hs).fun_div (((hasDerivAt_id' _).const_mul ks).const_add 1) (by positivity)).fun_div (((hasDerivAt_id' _).const_sub 1).fun_pow 2) (by positivity)).fun_sub (((hasDerivAt_id' _).const_mul ds).const_add hs)
  rw [hder.deriv]
  ring

end HillockVolumeOfARelaxingCompressed
